import Mathlib

/-!
# Finite-temperature density functional theory: relative entropy and the Hubbard dimer

Mermin's theorem rests on the nonnegativity of the relative entropy, a weighted sum of terms g(x) = x·ln(x)−x+1, where x is a ratio of eigenvalues of two density operators.

The example is the grand canonical two-site Hubbard model at inverse temperature β and chemical potential μ, with hopping ts, on-site repulsion Us, site-potential difference Ds = v₂−v₁, and ū = (v₁+v₂)/2−μ. The following are taken as given. The two-electron singlet levels are 2ū+Eₖ, where the Eₖ are the three roots of

P = Es·[(Es−Us)²−Ds²]−4ts²·(Es−Us)

in the energy variable Es. With zs = exp(−βū), ys = exp(−β·Us), Qa = 4cosh(β√(ts²+Ds²/4)) and Qb = 3+Σₖexp(−βEₖ), the partition function is

Z = 1+Qa·zs+Qb·zs²+ys·Qa·zs³+ys²·zs⁴,

and the mean electron number N satisfies

N·Z = Qa·zs+2Qb·zs²+3ys·Qa·zs³+4ys²·zs⁴.

The variables x, ts, Us, Ds, Es, zs, ys, Qa and Qb are assumed positive.
-/

open Real

namespace FiniteTemperatureDensityFunctionalTheoryRelative

/-- For x > 0, the function g(x) = x ln x − x + 1 in the relative entropy has derivative ln x. -/
theorem deriv_relative_entropy_term_eq_log (x : ℝ) (hx : 0 < x) :
    deriv (fun x ↦ x * log x - x + 1) x = log x := by
  have hder : HasDerivAt (fun x ↦ x * log x - x + 1) _ x :=
    (((hasDerivAt_id' _).fun_mul ((hasDerivAt_id' _).log (by positivity))).fun_sub (hasDerivAt_id' _)).add_const 1
  rw [hder.deriv]
  field_simp
  ring

/-- For positive ts, Us, Ds and Es, the derivative of the singlet cubic P with respect to the energy Es is 3Es² − 4Us·Es + Us² − Ds² − 4ts². -/
theorem deriv_singlet_cubic_wrt_energy (ts Us Ds Es : ℝ) (hts : 0 < ts) (hUs : 0 < Us) (hDs : 0 < Ds) (hEs : 0 < Es) :
    deriv (fun Es ↦ Es * ((Es - Us) ^ 2 - Ds ^ 2) - 4 * ts ^ 2 * (Es - Us)) Es = 3 * Es ^ 2 - 4 * Us * Es + Us ^ 2 - Ds ^ 2 - 4 * ts ^ 2 := by
  have hder : HasDerivAt (fun Es ↦ Es * ((Es - Us) ^ 2 - Ds ^ 2) - 4 * ts ^ 2 * (Es - Us)) _ Es :=
    ((hasDerivAt_id' _).fun_mul ((((hasDerivAt_id' _).sub_const Us).fun_pow 2).sub_const (Ds ^ 2))).fun_sub (((hasDerivAt_id' _).sub_const Us).const_mul (4 * ts ^ 2))
  rw [hder.deriv]
  ring

/-- For positive ts, Us, Ds and Es, twice the derivative of the singlet cubic P with respect to the site-potential difference Ds, at fixed energy Es, is −4Ds·Es. -/
theorem twice_deriv_singlet_cubic_wrt_asymmetry (ts Us Ds Es : ℝ) (hts : 0 < ts) (hUs : 0 < Us) (hDs : 0 < Ds) (hEs : 0 < Es) :
    2 * deriv (fun Ds ↦ Es * ((Es - Us) ^ 2 - Ds ^ 2) - 4 * ts ^ 2 * (Es - Us)) Ds = (-4) * Ds * Es := by
  have hder : HasDerivAt (fun Ds ↦ Es * ((Es - Us) ^ 2 - Ds ^ 2) - 4 * ts ^ 2 * (Es - Us)) _ Ds :=
    ((((hasDerivAt_id' _).fun_pow 2).const_sub ((Es - Us) ^ 2)).const_mul Es).sub_const (4 * ts ^ 2 * (Es - Us))
  rw [hder.deriv]
  ring

/-- The expression for N·Z − 2Z, the deviation of the mean electron number from 2 times the partition function, factorises as (ys·zs² − 1)(2 + Qa·zs + 2ys·zs²). -/
theorem deviation_from_half_filling_factorises (zs ys Qa Qb : ℝ) (hzs : 0 < zs) (hys : 0 < ys) (hQa : 0 < Qa) (hQb : 0 < Qb) :
    Qa * zs + 2 * Qb * zs ^ 2 + 3 * ys * Qa * zs ^ 3 + 4 * ys ^ 2 * zs ^ 4 - 2 * (1 + Qa * zs + Qb * zs ^ 2 + ys * Qa * zs ^ 3 + ys ^ 2 * zs ^ 4) = (ys * zs ^ 2 - 1) * (2 + Qa * zs + 2 * ys * zs ^ 2) := by
  ring

end FiniteTemperatureDensityFunctionalTheoryRelative
